import Mathlib

/-!
# Scharfetter–Gummel electron flux on one mesh edge

A mesh edge of length h runs from node 1 to node 2 in n-type germanium. The premises are Boltzmann statistics, the Einstein relation, position-independent band parameters, and constant field, mobility μₙ and electron current density J (positive from 1 to 2) along the edge.

Here u = (ψ₂ − ψ₁)/V_T is the potential difference divided by the thermal voltage V_T = k_BT/q, with q > 0. The variable s = x/h is the distance from node 1 in edge lengths, and a and b are the electron densities at nodes 1 and 2. The drift-diffusion equation for the density n reads dn/ds − u·n = Jh/(qμₙV_T).

B = u/(eᵘ − 1) is the Bernoulli function at u, and Bm = u/(1 − e⁻ᵘ) its value at −u. jf = b·B − a·Bm is the scaled Scharfetter–Gummel flux Jh/(qμₙV_T), and prof is the density profile at s. The theorems take u, s, a, b positive.
-/

open Real

namespace ScharfetterGummelElectronFluxOnOne

/-- The density profile n(s) = a·exp(us) + jf·(exp(us) − 1)/u satisfies dn/ds − u·n = jf, where jf = b·B − a·Bm is the scaled Scharfetter–Gummel flux. -/
theorem density_profile_solves_drift_diffusion_equation (u s a b B Bm jf prof : ℝ) (hu : 0 < u) (hs : 0 < s) (ha : 0 < a) (hb : 0 < b)
    (hne : exp u - 1 ≠ 0) (hne1 : 1 - exp (-u) ≠ 0) (eB : B = u / (exp u - 1))
    (eBm : Bm = u / (1 - exp (-u))) (ejf : jf = b * B - a * Bm)
    (eprof : prof = a * exp (u * s) + jf * (exp (u * s) - 1) / u) :
    deriv (fun s ↦ a * exp (u * s) + (b * (u / (exp u - 1)) - a * (u / (1 - exp (-u)))) * (exp (u * s) - 1) / u) s - u * prof = jf := by
  subst eprof ejf eBm eB
  have hder : HasDerivAt (fun s ↦ a * exp (u * s) + (b * (u / (exp u - 1)) - a * (u / (1 - exp (-u)))) * (exp (u * s) - 1) / u) _ s :=
    (((hasDerivAt_id' _).const_mul u).exp.const_mul a).fun_add (((((hasDerivAt_id' _).const_mul u).exp.sub_const 1).const_mul (b * (u / (exp u - 1)) - a * (u / (1 - exp (-u))))).div_const u)
  rw [hder.deriv]
  field_simp
  ring

/-- At the end of the edge, s = 1, the density profile built with the Scharfetter–Gummel flux equals b, the electron density at node 2. -/
theorem density_profile_reaches_node_two_density (u a b : ℝ) (hu : 0 < u) (ha : 0 < a) (hb : 0 < b) (hne : exp u - 1 ≠ 0)
    (hne1 : 1 - exp (-u) ≠ 0) :
    a * exp (u * 1) + (b * (u / (exp u - 1)) - a * (u / (1 - exp (-u)))) * (exp (u * 1) - 1) / u = b := by
  simp only [Real.exp_add, Real.exp_sub, Real.exp_neg]
  field_simp
  ring

/-- For u > 0, minus the derivative with respect to u of the logarithm of the Bernoulli function u/(eᵘ − 1) equals eᵘ/(eᵘ − 1) − 1/u. -/
theorem neg_log_derivative_of_bernoulli_function (u : ℝ) (hu : 0 < u) (hne : exp u - 1 ≠ 0) :
    -deriv (fun u ↦ log (u / (exp u - 1))) u = exp u / (exp u - 1) - 1 / u := by
  have hder : HasDerivAt (fun u ↦ log (u / (exp u - 1))) _ u :=
    ((hasDerivAt_id' _).fun_div ((hasDerivAt_id' _).exp.sub_const 1) hne).log (by positivity)
  rw [hder.deriv]
  field_simp
  ring

end ScharfetterGummelElectronFluxOnOne
